import Mathlib

/-!
# Stokes parameters and the signal of a rotating retarder at retardance 0 and π

A monochromatic plane wave has complex amplitudes Ex = xr + i·xm and Ey = yr + i·ym. Its Stokes parameters are T0 = |Ex|² + |Ey|², T1 = |Ex|² − |Ey|², T2 = 2 Re(Ex* Ey) and T3 = 2 Im(Ex* Ey), the star denoting complex conjugation.

A steady beam with Stokes parameters U0, U1, U2, U3 (total intensity U0 > 0) crosses a rotating lossless linear retarder of retardance d, whose fast axis lies at the angle Cc from x towards y. A fixed ideal analyser then passes the x component to a linear detector of unit gain. The signal, taken as given here, is

I = [U0 + U1 cos²(d/2) + sin²(d/2)(U1 cos(4·Cc) + U2 sin(4·Cc)) + U3 sin d sin(2·Cc)]/2.

The theorems about the signal evaluate this expression at d = 0 and d = π.
-/

open Real

namespace StokesParametersAndTheSignalOf

/-- For a single pair of complex amplitudes, the square of the total intensity T0 equals the sum of the squares of the other three Stokes parameters. -/
theorem stokes_identity_for_single_amplitude_pair (xr xm yr ym T0 T1 T2 T3 : ℝ) (eT0 : T0 = xr ^ 2 + xm ^ 2 + yr ^ 2 + ym ^ 2)
    (eT1 : T1 = xr ^ 2 + xm ^ 2 - yr ^ 2 - ym ^ 2) (eT2 : T2 = 2 * (xr * yr + xm * ym))
    (eT3 : T3 = 2 * (xr * ym - xm * yr)) :
    T0 ^ 2 = T1 ^ 2 + T2 ^ 2 + T3 ^ 2 := by
  subst eT3 eT2 eT1 eT0
  ring

/-- At retardance d = 0, the expression for the signal reduces to (U0 + U1)/2, whatever the angle Cc of the fast axis. -/
theorem signal_constant_at_zero_retardance (Cc U1 U2 U3 U0 : ℝ) (hU0 : 0 < U0) :
    (U0 + U1 * (cos (0 / 2)) ^ 2 + (sin (0 / 2)) ^ 2 * (U1 * cos (4 * Cc) + U2 * sin (4 * Cc)) + U3 * sin 0 * sin (2 * Cc)) / 2 = (U0 + U1) / 2 := by
  norm_num

/-- For a half-wave plate, d = π, the expression for the signal reduces to (U0 + U1 cos(4·Cc) + U2 sin(4·Cc))/2, which does not contain the circular Stokes parameter U3. -/
theorem half_wave_plate_signal_independent_of_circular_component (Cc U1 U2 U3 U0 : ℝ) (hU0 : 0 < U0) :
    (U0 + U1 * (cos (π / 2)) ^ 2 + (sin (π / 2)) ^ 2 * (U1 * cos (4 * Cc) + U2 * sin (4 * Cc)) + U3 * sin π * sin (2 * Cc)) / 2 = (U0 + U1 * cos (4 * Cc) + U2 * sin (4 * Cc)) / 2 := by
  simp
  ring

end StokesParametersAndTheSignalOf
